import Mathlib

/-!
# Plasma in a Resonator Gap: Frequency Shift and Absorbed Power

A microwave resonator, modelled as a parallel circuit, has a uniform slab of cold plasma in its gap, with faces parallel to the electrodes. M is the electron density divided by the critical density at the empty resonance ω₀, g the electron collision frequency divided by ω₀, and b the electron-free fraction of the gap length. To first order in F, the slab region's share of the empty resonator's electric energy, the relative frequency shift is F/2 times M(1 − bM)/((1 − bM)² + g²), called the scaled shift here.

At resonance, a current source of peak amplitude Is with conductance Ge feeds the resonator's loss conductance Gr and the plasma conductance Gp, all in parallel. wC is ω₀ times the capacitance, and QLs = wC/(Ge + Gr + Gp) is the loaded quality factor. The external and plasma quality factors are wC/Ge and wC/Gp.
-/

open Real

namespace PlasmaInAResonatorGapFrequency

/-- At zero electron density, the derivative of the scaled shift with respect to M is 1/(1 + g²). -/
theorem deriv_scaled_shift_at_zero_density (g b : ℝ) (hg : 0 < g) (hb : 0 < b) (hne : (1 - b * 0) ^ 2 + g ^ 2 ≠ 0) :
    deriv (fun M ↦ M * (1 - b * M) / ((1 - b * M) ^ 2 + g ^ 2)) 0 = 1 / (1 + g ^ 2) := by
  have hder : HasDerivAt (fun M ↦ M * (1 - b * M) / ((1 - b * M) ^ 2 + g ^ 2)) _ 0 :=
    ((hasDerivAt_id' _).fun_mul (((hasDerivAt_id' _).const_mul b).const_sub 1)).fun_div (((((hasDerivAt_id' _).const_mul b).const_sub 1).fun_pow 2).add_const (g ^ 2)) (by positivity)
  rw [hder.deriv]
  field_simp
  ring

/-- The power absorbed in the plasma conductance, divided by the available power Is²/(8Ge) of the source, equals four times the square of the loaded quality factor divided by the product of the external and plasma quality factors. -/
theorem plasma_power_fraction_eq_quality_factors (Is Ge Gr Gp wC QLs : ℝ) (hIs : 0 < Is) (hGe : 0 < Ge) (hGr : 0 < Gr) (hGp : 0 < Gp)
    (hwC : 0 < wC) (eQLs : QLs = wC / (Ge + Gr + Gp)) :
    Gp * (Is / (Ge + Gr + Gp)) ^ 2 / 2 / (Is ^ 2 / (8 * Ge)) = 4 * QLs ^ 2 / (wC / Ge * (wC / Gp)) := by
  subst eQLs
  field_simp
  ring

end PlasmaInAResonatorGapFrequency
